import Mathlib

/-!
# Brillouin and Langevin moments of a paramagnet

Independent spins with g-factor g are in thermal equilibrium at temperature T in a magnetic field of magnitude B, and y = gμ_B·B/(k_B·T) > 0. A quantum spin has quantum number j (any positive real in the theorems). A classical spin is a vector of length s > 0, in units of ħ, whose partition function averaged over directions is sinh(sy)/(sy).

The symbols mq and mc are the quantum and classical mean moments per spin along the field, in units of gμ_B. Their formulas are taken as hypotheses: mq = j·B_j(jy), with the Brillouin function B_j(x) = ((2j+1)/(2j))·coth((2j+1)x/(2j)) − (1/(2j))·coth(x/(2j)), and mc = s·L(sy), with the Langevin function L(x) = coth x − 1/x. The comments use the abbreviation q(t) = t·coth t − 1. In the formulas, coth appears as division by tanh.
-/

open Real

namespace BrillouinAndLangevinMomentsOfA

/-- The derivative with respect to y of the logarithm of the classical partition function sinh(sy)/(sy) is the Langevin moment mc = s·L(sy). -/
theorem deriv_log_classical_partition_eq_langevin_moment (y s mc : ℝ) (hy : 0 < y) (hs : 0 < s) (emc : mc = s * (1 / tanh (s * y) - 1 / (s * y))) :
    deriv (fun y ↦ log (sinh (s * y) / (s * y))) y = mc := by
  subst emc
  have hder : HasDerivAt (fun y ↦ log (sinh (s * y) / (s * y))) _ y :=
    (((hasDerivAt_id' _).const_mul s).sinh.fun_div ((hasDerivAt_id' _).const_mul s) (by positivity)).log (by positivity)
  rw [hder.deriv]
  rw [Real.tanh_eq_sinh_div_cosh]
  field_simp

/-- The Brillouin moment mq = j·B_j(jy) satisfies y·mq = q((j + 1/2)y) − q(y/2). -/
theorem y_mul_brillouin_moment_eq_q_difference (y j mq : ℝ) (hy : 0 < y) (hj : 0 < j)
    (emq : mq = j * ((2 * j + 1) / (2 * j) / tanh ((2 * j + 1) * y / 2) - 1 / (2 * j) / tanh (y / 2))) :
    y * mq = (j + 1 / 2) * y / tanh ((j + 1 / 2) * y) - 1 - (y / 2 / tanh (y / 2) - 1) := by
  subst emq
  field_simp
  ring

/-- The Langevin moment mc = s·L(sy) of a classical spin of length s satisfies y·mc = q(sy). -/
theorem y_mul_langevin_moment_eq_q (y s mc : ℝ) (hy : 0 < y) (hs : 0 < s) (emc : mc = s * (1 / tanh (s * y) - 1 / (s * y))) :
    y * mc = s * y / tanh (s * y) - 1 := by
  subst emc
  field_simp

end BrillouinAndLangevinMomentsOfA
